import Mathlib

/-!
# Tapered gap of a side-coupled germanium photodiode with uniform photocurrent

A germanium photodiode lies beside a waveguide, separated from it by a gap that varies along the guide. Light passes once, in the forward direction, and all power that leaves the guide is absorbed in the germanium at the same position. For a uniform photocurrent per length, the power absorption coefficient is g(z) = (es/Ls)/(1 − es·z/Ls). Here z is the distance from the start of the diode, Ls the length of the diode and es the fraction of the input power absorbed over that length. Ps is the power in the waveguide at z = 0. The absorption coefficient is assumed to depend on the local gap s as gs·exp(−s/ls), where gs is its value at contact (s = 0) and ls is the increase in gap that lowers it by a factor e.
-/

open Real

namespace TaperedGapOfASideCoupled

/-- The linearly falling power P(z) = Ps·(1 − es·z/Ls) satisfies dP/dz = −g(z)·P(z) with the absorption coefficient g(z) = (es/Ls)/(1 − es·z/Ls). -/
theorem linear_power_satisfies_absorption_equation (z Ls es Ps : ℝ) (hz : 0 < z) (hLs : 0 < Ls) (hes : 0 < es) (hPs : 0 < Ps)
    (hne : 1 - es * z / Ls ≠ 0) :
    deriv (fun z ↦ Ps * (1 - es * z / Ls)) z = (-(es / Ls)) / (1 - es * z / Ls) * Ps * (1 - es * z / Ls) := by
  have hder : HasDerivAt (fun z ↦ Ps * (1 - es * z / Ls)) _ z :=
    ((((hasDerivAt_id' _).const_mul es).div_const Ls).const_sub 1).const_mul Ps
  rw [hder.deriv]
  grind

/-- The gap profile s(z) = ls·ln[(gs·Ls/es)·(1 − es·z/Ls)] has the slope ds/dz = −ls·g(z), where g(z) = (es/Ls)/(1 − es·z/Ls) is the absorption coefficient. -/
theorem gap_slope_eq_neg_decay_length_mul_absorption (z Ls es ls gs : ℝ) (hz : 0 < z) (hLs : 0 < Ls) (hes : 0 < es) (hls : 0 < ls)
    (hgs : 0 < gs) (hne : 1 - es * z / Ls ≠ 0) :
    deriv (fun z ↦ ls * log (gs * Ls / es * (1 - es * z / Ls))) z = (-ls) * (es / Ls) / (1 - es * z / Ls) := by
  have hder : HasDerivAt (fun z ↦ ls * log (gs * Ls / es * (1 - es * z / Ls))) _ z :=
    ((((((hasDerivAt_id' _).const_mul es).div_const Ls).const_sub 1).const_mul (gs * Ls / es)).log (by positivity)).const_mul ls
  rw [hder.deriv]
  field_simp

end TaperedGapOfASideCoupled
